import Mathlib

/-!
# In-plane magnetic field from the vector potential of a silicon interface dot

An electron in a silicon quantum dot sits near an interface, the plane z = 0, with axes x, y, z along [100], [010], [001]. A uniform in-plane magnetic field B(cos φ, sin φ, 0) is described by the vector potential A = −B(z − d)(−sin φ, cos φ, 0), where d > 0 is the electron's mean distance from the interface. Thus A_x = B(z − d) sin φ, A_y = −B(z − d) cos φ and A_z = 0, so the in-plane components of curl A are −∂A_y/∂z along x and ∂A_x/∂z along y.

In the theorems, zz is the coordinate z, dd is the distance d, bb is the field strength B, and ph is the field's angle φ from the x axis. Derivatives are taken with respect to zz.
-/

open Real

namespace InPlaneMagneticFieldFromThe

/-- For A_y = −B(z − d) cos φ, the x component of the curl, −∂A_y/∂z, equals B cos φ, the x component of the magnetic field. -/
theorem curl_vector_potential_x_eq_field_x (ph zz bb dd : ℝ) (hdd : 0 < dd) :
    -deriv (fun zz ↦ (-bb) * (zz - dd) * cos ph) zz = bb * cos ph := by
  have hder : HasDerivAt (fun zz ↦ (-bb) * (zz - dd) * cos ph) _ zz :=
    (((hasDerivAt_id' _).sub_const dd).const_mul (-bb)).mul_const (cos ph)
  rw [hder.deriv]
  ring

/-- For A_x = B(z − d) sin φ, the y component of the curl, ∂A_x/∂z, equals B sin φ, the y component of the magnetic field. -/
theorem curl_vector_potential_y_eq_field_y (ph zz bb dd : ℝ) (hdd : 0 < dd) :
    deriv (fun zz ↦ bb * (zz - dd) * sin ph) zz = bb * sin ph := by
  have hder : HasDerivAt (fun zz ↦ bb * (zz - dd) * sin ph) _ zz :=
    (((hasDerivAt_id' _).sub_const dd).const_mul bb).mul_const (sin ph)
  rw [hder.deriv]
  ring

end InPlaneMagneticFieldFromThe
